import Mathlib

/-!
# Contact relation, gate charging and density profile in a double-gate fin

An undoped fin (thickness t, permittivity ε) between charge-free gate oxides (capacitance C per area) holds classical equilibrium electrons. Field E and density n are scaled as f = qEt/kT and ν = n/n*, with n* = εkT/(qt)², elementary charge q and thermal energy kT. Subscripts 1, 2 mark the faces. Poisson's equation and equilibrium give the contact relation ν₁−ν₂ = (f₁²−f₂²)/2, where ν₂ is negligible for f₂ ≫ 1. The first gate's scaled, shifted voltage is g₁ = ln ν₁ + rf₁, with r = ε/(Ct).

In the theorems, ff is f₂, rr is r, and y is the electron sheet density divided by n*t, equal to f₁−f₂ by Gauss's law. The variable x is the distance from face 1 divided by t; aa and bb are the constants in the profiles f = bb·coth(aa+bb·x/2) and ν = bb²/[2sinh²(aa+bb·x/2)].
-/

open Real

namespace ContactRelationGateChargingAndDensity

/-- For positive y and ff, with f₁ = ff + y and f₂ = ff, the field term (f₁² − f₂²)/2 of the contact relation equals y(ff + y/2). -/
theorem contact_term_in_sheet_density (y ff : ℝ) (hy : 0 < y) (hff : 0 < ff) :
    ((ff + y) ^ 2 - ff ^ 2) / 2 = y * (ff + y / 2) := by
  ring

/-- For positive y, ff and rr, the approximate gate voltage g₁ ≈ ln[y(ff + y/2)] + rr(ff + y) has derivative 1/y + 1/(2ff + y) + rr with respect to the scaled sheet density y, with the field ff at face 2 held fixed. -/
theorem gate_voltage_derivative_in_sheet_density (y rr ff : ℝ) (hy : 0 < y) (hrr : 0 < rr) (hff : 0 < ff) :
    deriv (fun y ↦ log (y * (ff + y / 2)) + rr * (ff + y)) y = 1 / y + 1 / (2 * ff + y) + rr := by
  have hder : HasDerivAt (fun y ↦ log (y * (ff + y / 2)) + rr * (ff + y)) _ y :=
    (((hasDerivAt_id' _).fun_mul (((hasDerivAt_id' _).div_const 2).const_add ff)).log (by positivity)).fun_add (((hasDerivAt_id' _).const_add ff).const_mul rr)
  rw [hder.deriv]
  field_simp

/-- For positive x, aa and bb, the logarithm of the density profile ν = bb²/[2 sinh²(aa + bb·x/2)] has derivative −bb·coth(aa + bb·x/2) with respect to the scaled position x, which is minus the field profile f. -/
theorem log_density_slope_eq_neg_field (x aa bb : ℝ) (hx : 0 < x) (haa : 0 < aa) (hbb : 0 < bb) :
    deriv (fun x ↦ log (bb ^ 2 / (2 * (sinh (aa + bb * x / 2)) ^ 2))) x = (-bb) * cosh (aa + bb * x / 2) / sinh (aa + bb * x / 2) := by
  have hder : HasDerivAt (fun x ↦ log (bb ^ 2 / (2 * (sinh (aa + bb * x / 2)) ^ 2))) _ x :=
    ((hasDerivAt_const _ (bb ^ 2)).fun_div ((((((hasDerivAt_id' _).const_mul bb).div_const 2).const_add aa).sinh.fun_pow 2).const_mul 2) (by positivity)).log (by positivity)
  rw [hder.deriv]
  field_simp
  ring

end ContactRelationGateChargingAndDensity
